import Mathlib

/-!
# Burden, emission and lifetime of C₄F₈ in a one-box model

The atmosphere is modelled as one well-mixed box containing C₄F₈. Its burden (total mass) is fed by emission and removed at a rate equal to the burden divided by the constant total lifetime T. The emission rate at time t is E0·exp(g·t), with growth rate g > 0 and value E0 at time zero. B0 is the burden at time zero, Bt the burden at time t, and k = g + 1/T. When burden and emission both grow at the rate g, the burden is the emission rate divided by k. This relation is the premise for the sensitivity to T and for inferring a lifetime from burden and emission. There, q > 0 is the relative error of an independent emission estimate, while the burden and g are taken as exact.
-/

open Real

namespace BurdenEmissionAndLifetimeOfC

/-- For exponentially growing emission, the stated burden satisfies the mass balance: its time derivative plus the loss rate Bt/T equals the emission rate E0·exp(g·t). -/
theorem burden_satisfies_mass_balance (g T t E0 B0 k Bt : ℝ) (hg : 0 < g) (hT : 0 < T) (ht : 0 < t) (hE0 : 0 < E0)
    (hB0 : 0 < B0) (ek : k = g + 1 / T)
    (eBt : Bt = E0 * exp (g * t) / k + (B0 - E0 / k) * exp ((-t) / T)) :
    deriv (fun t ↦ E0 * exp (g * t) / (g + 1 / T) + (B0 - E0 / (g + 1 / T)) * exp ((-t) / T)) t + Bt / T = E0 * exp (g * t) := by
  subst eBt ek
  have hder : HasDerivAt (fun t ↦ E0 * exp (g * t) / (g + 1 / T) + (B0 - E0 / (g + 1 / T)) * exp ((-t) / T)) _ t :=
    ((((hasDerivAt_id' _).const_mul g).exp.const_mul E0).div_const (g + 1 / T)).fun_add (((hasDerivAt_id' _).fun_neg.div_const T).exp.const_mul (B0 - E0 / (g + 1 / T)))
  rw [hder.deriv]
  field_simp
  ring

/-- At time zero, the burden formula gives the initial burden B0. -/
theorem burden_at_time_zero (g T E0 B0 : ℝ) (hg : 0 < g) (hT : 0 < T) (hE0 : 0 < E0) (hB0 : 0 < B0) :
    E0 * exp (g * 0) / (g + 1 / T) + (B0 - E0 / (g + 1 / T)) * exp ((-0) / T) = B0 := by
  norm_num

/-- For the burden E0/(g + 1/T) at fixed E0 and g, the derivative of the logarithm of the burden with respect to the logarithm of the lifetime T is 1/(1 + g·T). -/
theorem log_sensitivity_of_burden_to_lifetime (g T E0 : ℝ) (hg : 0 < g) (hT : 0 < T) (hE0 : 0 < E0) :
    T * deriv (fun T ↦ E0 / (g + 1 / T)) T / (E0 / (g + 1 / T)) = 1 / (1 + g * T) := by
  have hder : HasDerivAt (fun T ↦ E0 / (g + 1 / T)) _ T :=
    (hasDerivAt_const _ E0).fun_div (((hasDerivAt_const _ 1).fun_div (hasDerivAt_id' _) (by positivity)).const_add g) (by positivity)
  rw [hder.deriv]
  field_simp
  ring

/-- If the emission estimate is too high by the fraction q, the inverse lifetime inferred from it, (1 + q)·k − g, equals (1 + q·(1 + g·T))/T. -/
theorem inferred_inverse_lifetime_for_high_emission (g T q k : ℝ) (hg : 0 < g) (hT : 0 < T) (hq : 0 < q) (ek : k = g + 1 / T) :
    (1 + q) * k - g = (1 + q * (1 + g * T)) / T := by
  subst ek
  field_simp
  ring

/-- If the emission estimate is too low by the fraction q, the value inferred for the inverse lifetime, (1 − q)·k − g, equals (1 − q·(1 + g·T))/T. -/
theorem inferred_inverse_lifetime_for_low_emission (g T q k : ℝ) (hg : 0 < g) (hT : 0 < T) (hq : 0 < q) (ek : k = g + 1 / T) :
    (1 - q) * k - g = (1 - q * (1 + g * T)) / T := by
  subst ek
  field_simp
  ring

end BurdenEmissionAndLifetimeOfC
